import Mathlib

/-!
# Static field and effective permittivity of a hole array

A square array of vertical circular holes runs through a dielectric film. In each horizontal plane, the field is modelled as the static field of one hole in a circular cell of area La², with the mean field horizontal. Here a is the hole radius, La the pitch of the array, e1 the relative permittivity in the hole, e2 that of the surrounding film material, and b12 = (e1 − e2)/(e1 + e2). The distance from the hole axis is p. Up to a common constant and the cosine of the polar angle, the potential is (1 − b12)·p inside the hole and p − b12·a²/p outside it. The holes occupy the area fraction f = π·a²/La², and the model gives the effective permittivity e2·(1 + f·b12)/(1 − f·b12), whose denominator is assumed to be nonzero.
-/

open Real

namespace StaticFieldAndEffectivePermittivityOf

/-- For the given potentials inside and outside the hole, the normal component of the electric displacement is continuous at the hole wall. -/
theorem normal_displacement_continuous_at_hole_wall (e1 e2 a b12 : ℝ) (he1 : 0 < e1) (he2 : 0 < e2) (ha : 0 < a)
    (eb12 : b12 = (e1 - e2) / (e1 + e2)) :
    e2 * deriv (fun p ↦ p - (e1 - e2) / (e1 + e2) * a ^ 2 / p) a = e1 * (1 - b12) := by
  subst eb12
  have hder : HasDerivAt (fun p ↦ p - (e1 - e2) / (e1 + e2) * a ^ 2 / p) _ a :=
    (hasDerivAt_id' _).fun_sub ((hasDerivAt_const _ ((e1 - e2) / (e1 + e2) * a ^ 2)).fun_div (hasDerivAt_id' _) (by positivity))
  rw [hder.deriv]
  field_simp
  ring

/-- The derivative of the effective permittivity with respect to the hole radius, at fixed pitch, is 4π·a·e2·b12/(La²·(1 − f·b12)²). -/
theorem deriv_effective_permittivity_wrt_hole_radius (e1 e2 a La b12 : ℝ) (he1 : 0 < e1) (he2 : 0 < e2) (ha : 0 < a) (hLa : 0 < La)
    (hne : 1 - π * a ^ 2 / La ^ 2 * ((e1 - e2) / (e1 + e2)) ≠ 0)
    (hne1 : La ^ 2 * (1 - π * a ^ 2 / La ^ 2 * b12) ^ 2 ≠ 0)
    (eb12 : b12 = (e1 - e2) / (e1 + e2)) :
    deriv (fun a ↦ e2 * (1 + π * a ^ 2 / La ^ 2 * ((e1 - e2) / (e1 + e2))) / (1 - π * a ^ 2 / La ^ 2 * ((e1 - e2) / (e1 + e2)))) a = 4 * π * a * e2 * b12 / (La ^ 2 * (1 - π * a ^ 2 / La ^ 2 * b12) ^ 2) := by
  subst eb12
  have hder : HasDerivAt (fun a ↦ e2 * (1 + π * a ^ 2 / La ^ 2 * ((e1 - e2) / (e1 + e2))) / (1 - π * a ^ 2 / La ^ 2 * ((e1 - e2) / (e1 + e2)))) _ a :=
    (((((((hasDerivAt_id' _).fun_pow 2).const_mul π).div_const (La ^ 2)).mul_const ((e1 - e2) / (e1 + e2))).const_add 1).const_mul e2).fun_div ((((((hasDerivAt_id' _).fun_pow 2).const_mul π).div_const (La ^ 2)).mul_const ((e1 - e2) / (e1 + e2))).const_sub 1) hne
  rw [hder.deriv]
  field_simp
  ring

end StaticFieldAndEffectivePermittivityOf
